import Mathlib

/-!
# Kondo Scaling and Two-Channel Couplings in a Quantum Dot

A quantum dot couples to an even and an odd conduction channel. Screening by the even channel leaves a residual spin with ferromagnetic exchange J′ < 0 to that channel. The dimensionless coupling is g = ρJ′, where ρ is the density of states per spin at the end site of the chain. Its scaling equation at second order, dg/d ln D = −g², is a premise. D is the band cutoff in kelvin, and TK is the Kondo temperature of the even channel, defined by the integration constant of g.

The odd channel is antiferromagnetic, with a lower Kondo temperature T₂. At a temperature T between T₂ and TK, the coupling strengths are |g| = 1/ln(TK/T) and gₒ = 1/ln(T/T₂). The symbol u is the ratio ln(TK/T)/ln(TK/T₂), so that 1/u and 1/(1 − u) are |g| and gₒ, each multiplied by ln(TK/T₂).
-/

open Real

namespace KondoScalingAndTwoChannelCouplings

/-- For D ≠ TK, the coupling g = −1/ln(TK/D) satisfies the scaling equation D · dg/dD = −g². -/
theorem ferromagnetic_coupling_solves_scaling_equation (D TK : ℝ) (hD : 0 < D) (hTK : 0 < TK) (hne : log (TK / D) ≠ 0) :
    D * deriv (fun D ↦ (-1) / log (TK / D)) D = -(1 / log (TK / D)) ^ 2 := by
  have hder : HasDerivAt (fun D ↦ (-1) / log (TK / D)) _ D :=
    (hasDerivAt_const _ (-1)).fun_div (((hasDerivAt_const _ TK).fun_div (hasDerivAt_id' _) (by positivity)).log (by positivity)) hne
  rw [hder.deriv]
  field_simp
  ring

/-- The sum of the two scaled coupling strengths, 1/u + 1/(1 − u), differs from 4 by exactly (1 − 2u)²/(u(1 − u)). -/
theorem scaled_coupling_sum_sub_four_eq (u : ℝ) (hu : 0 < u) (hne : 1 - u ≠ 0) (hne1 : u * (1 - u) ≠ 0) :
    1 / u + 1 / (1 - u) - 4 = (1 - 2 * u) ^ 2 / (u * (1 - u)) := by
  field_simp
  ring

end KondoScalingAndTwoChannelCouplings
